import Mathlib

/-!
# One electron in two delta wells: the bound-state condition and the equation for the separation

An electron moves in one dimension between two equal attractive delta wells a distance L apart, with Hamiltonian H = −½ d²/dx² − Zs[δ(x − L/2) + δ(x + L/2)] in atomic units; Zs > 0 is the well strength. A bound state of energy −k²/2, with decay constant k > 0, has the form ψ(x) = exp(−k|x − L/2|) + s·exp(−k|x + L/2|), where s = +1 for the even state and s = −1 for the odd one. The Schrödinger equation requires ψ′ to jump by −2·Zs·ψ at each well.

Let ka and kb be the positive decay constants of the even and odd states. Eliminating Zs from their two bound-state conditions makes the separation L a zero of f(L) = ka(1 − exp(−kb·L)) − kb(1 + exp(−ka·L)).
-/

open Real

namespace OneElectronInTwoDeltaWells

/-- At the well x = L/2, the jump of ψ′ (the slope of the outer branch minus that of the branch between the wells) plus 2·Zs·ψ(L/2) equals −2(k − Zs(1 + s·exp(−kL))). -/
theorem slope_jump_residual_at_well (k L Zs s : ℝ) (hk : 0 < k) (hL : 0 < L) (hZs : 0 < Zs) :
    deriv (fun x ↦ exp ((-k) * (x - L / 2)) + s * exp ((-k) * (x + L / 2)) - (exp (k * (x - L / 2)) + s * exp ((-k) * (x + L / 2)))) (L / 2) + 2 * Zs * (exp ((-k) * (L / 2 - L / 2)) + s * exp ((-k) * (L / 2 + L / 2))) = (-2) * (k - Zs * (1 + s * exp ((-k) * L))) := by
  have hder : HasDerivAt (fun x ↦ exp ((-k) * (x - L / 2)) + s * exp ((-k) * (x + L / 2)) - (exp (k * (x - L / 2)) + s * exp ((-k) * (x + L / 2)))) _ (L / 2) :=
    ((((hasDerivAt_id' _).sub_const (L / 2)).const_mul (-k)).exp.fun_add ((((hasDerivAt_id' _).add_const (L / 2)).const_mul (-k)).exp.const_mul s)).fun_sub ((((hasDerivAt_id' _).sub_const (L / 2)).const_mul k).exp.fun_add ((((hasDerivAt_id' _).add_const (L / 2)).const_mul (-k)).exp.const_mul s))
  rw [hder.deriv]
  simp
  ring

/-- At zero separation, the function f takes the value −2·kb. -/
theorem separation_function_at_zero (ka kb : ℝ) (hka : 0 < ka) (hkb : 0 < kb) :
    ka * (1 - exp ((-kb) * 0)) - kb * (1 + exp ((-ka) * 0)) = (-2) * kb := by
  simp
  ring

/-- At fixed decay constants ka and kb, the derivative of f with respect to the separation L > 0 is ka·kb·(exp(−kb·L) + exp(−ka·L)). -/
theorem separation_function_derivative (L ka kb : ℝ) (hL : 0 < L) (hka : 0 < ka) (hkb : 0 < kb) :
    deriv (fun L ↦ ka * (1 - exp ((-kb) * L)) - kb * (1 + exp ((-ka) * L))) L = ka * kb * (exp ((-kb) * L) + exp ((-ka) * L)) := by
  have hder : HasDerivAt (fun L ↦ ka * (1 - exp ((-kb) * L)) - kb * (1 + exp ((-ka) * L))) _ L :=
    ((((hasDerivAt_id' _).const_mul (-kb)).exp.const_sub 1).const_mul ka).fun_sub ((((hasDerivAt_id' _).const_mul (-ka)).exp.const_add 1).const_mul kb)
  rw [hder.deriv]
  ring

end OneElectronInTwoDeltaWells
